import Mathlib

/-!
# Identities for the bound-electron g factor of lithium-like ions

The g factor of a 1s²2s ion is calculated from the Breit–Pauli Hamiltonian, in atomic units, with a spinless point nucleus.

Two electrons at positions 𝐫₁, 𝐫₂ contribute to g − 2 through w₁₂ = (2𝐫₂ − 𝐫₁)·(𝐫₁ − 𝐫₂)/(3|𝐫₁ − 𝐫₂|³). Here r and t are their respective distances from the nucleus, u is the cosine of the angle between 𝐫₁ and 𝐫₂, and r12 is their separation.

For nuclear recoil, Zs and Ms are the nuclear charge and mass, Qt the total charge and fm the inverse total mass. Along one Cartesian axis, y0 locates the nucleus, y1, y2, y3 the electrons and Yc the centre of mass; dipy is the dipole moment about Yc, and xiy the sum of the electron coordinates relative to the nucleus.

A hydrogenic 1s density with exponent b produces the potential φ = 1/r − (b + 1/r)exp(−2br) at radius r.
-/

open Real

namespace IdentitiesForTheBoundElectronG

/-- For a positive cosine u, the two-electron operator w₁₂ equals −1/(2 r12) + (r² − t²)/(6 r12³), the sum of a part symmetric and a part antisymmetric in the two electrons. -/
theorem two_electron_operator_symmetric_antisymmetric_split (r t u r12 : ℝ) (hr : 0 < r) (ht : 0 < t) (hu : 0 < u) (hne : 3 * r12 ^ 3 ≠ 0)
    (hne1 : 2 * r12 ≠ 0) (hne2 : 6 * r12 ^ 3 ≠ 0)
    (er12 : r12 = √(r ^ 2 + t ^ 2 - 2 * r * t * u)) :
    (2 * (r * t * u - t ^ 2) - (r ^ 2 - r * t * u)) / (3 * r12 ^ 3) = (-1) / (2 * r12) + (r ^ 2 - t ^ 2) / (6 * r12 ^ 3) := by
  subst er12
  grind

/-- For a nucleus with three electrons, a component of the dipole moment about the centre of mass equals −(1 + Qt·fm) times the sum of the corresponding electron coordinates relative to the nucleus. -/
theorem dipole_moment_from_relative_electron_coordinates (Zs Ms y0 y1 y2 y3 Qt fm Yc dipy xiy : ℝ) (hZs : 0 < Zs) (hMs : 0 < Ms)
    (eQt : Qt = Zs - 3) (efm : fm = 1 / (Ms + 3)) (eYc : Yc = fm * (Ms * y0 + y1 + y2 + y3))
    (edipy : dipy = Zs * (y0 - Yc) - (y1 + y2 + y3 - 3 * Yc))
    (exiy : xiy = y1 + y2 + y3 - 3 * y0) :
    dipy = (-(1 + Qt * fm)) * xiy := by
  subst exiy edipy eYc efm eQt
  field_simp
  ring

/-- At fixed radius r > 0, the derivative of the 1s potential φ with respect to the orbital exponent b > 0 is (1 + 2br)exp(−2br). -/
theorem derivative_of_1s_potential_in_exponent (r b : ℝ) (hr : 0 < r) (hb : 0 < b) :
    deriv (fun b ↦ 1 / r - (b + 1 / r) * exp ((-2) * b * r)) b = (1 + 2 * b * r) * exp ((-2) * b * r) := by
  have hder : HasDerivAt (fun b ↦ 1 / r - (b + 1 / r) * exp ((-2) * b * r)) _ b :=
    (((hasDerivAt_id' _).add_const (1 / r)).fun_mul (((hasDerivAt_id' _).const_mul (-2)).mul_const r).exp).const_sub (1 / r)
  rw [hder.deriv]
  field_simp
  ring

end IdentitiesForTheBoundElectronG
